import Mathlib

/-!
# Localisation energy and hole binding for an exciton on a neutral donor

A neutral donor in a semiconductor with isotropic electron and hole bands binds an exciton. The localisation energy is the energy needed to free the exciton as a whole. The donor core acts as a short-range potential, treated to first order.

e0 is the donor ionisation energy without the core potential, and d0 is the amount the core potential adds to it, so the donor ionisation energy is e0 + d0. The localisation energy is f0·e0 + b0·d0: f0 is its value without the core potential in units of e0, and b0 is the coefficient of the core shift d0.

s is the electron effective mass divided by the hole effective mass. In units of e0, a hole is bound to a fixed point charge −e by 1/s, and the free exciton has binding energy 1/(1 + s).
-/

open Real

namespace LocalisationEnergyAndHoleBindingFor

/-- The localisation energy equals an intercept (f0 − b0)·e0 plus b0 times the donor ionisation energy. -/
theorem localisation_energy_linear_in_ionisation_energy (f0 b0 e0 d0 : ℝ) (hf0 : 0 < f0) (hb0 : 0 < b0) (he0 : 0 < e0) (hd0 : 0 < d0) :
    f0 * e0 + b0 * d0 = (f0 - b0) * e0 + b0 * (e0 + d0) := by
  ring

/-- The binding energy of a hole to a fixed point charge −e exceeds that of the free exciton by 1/(s(1 + s)), in units of e0. -/
theorem hole_binding_sub_exciton_binding (s : ℝ) (hs : 0 < s) :
    1 / s - 1 / (1 + s) = 1 / (s * (1 + s)) := by
  field_simp
  ring

end LocalisationEnergyAndHoleBindingFor
